import Mathlib

/-!
# Moisture in the voids of a heated polymer package: mass balance and temperature dependence of saturation

A polymer package holds moisture entirely in its voids. Moisture content and temperature are uniform, the vapour is ideal and in equilibrium, and any liquid surface is flat. Here cs is the moisture mass per polymer volume (voids included), fs the void fraction, vs the saturated vapour density and ls the liquid density. With liquid mass m per polymer volume, the mass balance is cs = m + vs·(fs − m/ls).

The variable t is the absolute temperature, and a = L/R, with L the molar latent heat, assumed constant, and R the gas constant. The assumed saturation pressure p_sat is proportional to exp(−a/t). The threshold moisture content above which liquid forms, C_c = fs·M_w·p_sat/(R·t), with M_w the molar mass of water, is then proportional to exp(−a/t)/t at fixed void fraction. Constant prefactors do not affect logarithmic derivatives and are omitted.
-/

open Real

namespace MoistureInTheVoidsOfA

/-- When the vapour and liquid densities differ, the liquid mass m = (cs − fs·vs)/(1 − vs/ls) satisfies the mass balance: m plus the mass of saturated vapour in the remaining void space equals the moisture content cs. -/
theorem liquid_mass_satisfies_mass_balance (cs fs vs ls : ℝ) (hcs : 0 < cs) (hfs : 0 < fs) (hvs : 0 < vs) (hls : 0 < ls)
    (hne : 1 - vs / ls ≠ 0) :
    (cs - fs * vs) / (1 - vs / ls) + vs * (fs - (cs - fs * vs) / (1 - vs / ls) / ls) = cs := by
  grind

/-- With the liquid mass m = (cs − fs·vs)/(1 − vs/ls), the volume left for vapour per polymer volume, fs − m/ls, equals (fs·ls − cs)/(ls − vs). -/
theorem vapour_volume_fraction_eq (cs fs vs ls : ℝ) (hcs : 0 < cs) (hfs : 0 < fs) (hvs : 0 < vs) (hls : 0 < ls)
    (hne : 1 - vs / ls ≠ 0) (hne1 : ls - vs ≠ 0) :
    fs - (cs - fs * vs) / (1 - vs / ls) / ls = (fs * ls - cs) / (ls - vs) := by
  field_simp
  ring

/-- For a threshold moisture content C_c proportional to exp(−a/t)/t, the logarithmic slope t·d(ln C_c)/dt equals a/t − 1, that is L/(R·t) − 1. -/
theorem condensation_threshold_log_slope (a t : ℝ) (ha : 0 < a) (ht : 0 < t) :
    t * deriv (fun t ↦ log (exp ((-a) / t) / t)) t = a / t - 1 := by
  have hder : HasDerivAt (fun t ↦ log (exp ((-a) / t) / t)) _ t :=
    (((hasDerivAt_const _ (-a)).fun_div (hasDerivAt_id' _) (by positivity)).exp.fun_div (hasDerivAt_id' _) (by positivity)).log (by positivity)
  rw [hder.deriv]
  field_simp
  ring

/-- For a saturation pressure p_sat proportional to exp(−a/t), the logarithmic slope t·d(ln p_sat)/dt equals a/t, that is L/(R·t). -/
theorem saturation_pressure_log_slope (a t : ℝ) (ha : 0 < a) (ht : 0 < t) :
    t * deriv (fun t ↦ log (exp ((-a) / t))) t = a / t := by
  have hder : HasDerivAt (fun t ↦ log (exp ((-a) / t))) _ t :=
    ((hasDerivAt_const _ (-a)).fun_div (hasDerivAt_id' _) (by positivity)).exp.log (by positivity)
  rw [hder.deriv]
  field_simp
  ring

end MoistureInTheVoidsOfA
